import Mathlib

/-!
# Oxide growth on germanium by a charged oxidant in an electric field

A planar oxide of thickness x grows on germanium, fed by one charged oxidant species. A uniform field in the oxide pushes the oxidant from the outer face to the oxide/germanium interface. The oxidant moves by drift and diffusion with diffusion coefficient D, its flux is steady, and a first-order reaction with rate constant kr consumes it at the interface.

The position y is measured from the outer face, C0 is the fixed concentration just inside that face, and Cp is the concentration at y. J is the flux toward the interface, and n1 is the number of oxidant particles taken up per unit volume of new oxide, so the growth rate is J/n1. The reduced voltage is v = |z|eV/(k_B T), with ze the oxidant's charge, V the magnitude of the potential difference across the oxide and T the temperature. For a field of strength ℰ, q = |z|eℰ/(k_B T), so v = qx.
-/

open Real

namespace OxideGrowthOnGermaniumByA

/-- The concentration profile Jx/(Dv) + (C0 − Jx/(Dv))·exp(vy/x) satisfies the drift-diffusion equation J = −D·dC/dy + (Dv/x)·C. Here J is C0 divided by the sum of the transport resistance x(1 − exp(−v))/(Dv) and the reaction resistance exp(−v)/kr. -/
theorem concentration_profile_satisfies_drift_diffusion (x y v D kr C0 J Cp : ℝ) (hx : 0 < x) (hy : 0 < y) (hv : 0 < v) (hD : 0 < D)
    (hkr : 0 < kr) (hC0 : 0 < C0) (hne : x * (1 - exp (-v)) / (D * v) + exp (-v) / kr ≠ 0)
    (eJ : J = C0 / (x * (1 - exp (-v)) / (D * v) + exp (-v) / kr))
    (eCp : Cp = J * x / (D * v) + (C0 - J * x / (D * v)) * exp (v * y / x)) :
    (-D) * deriv (fun y ↦ C0 / (x * (1 - exp (-v)) / (D * v) + exp (-v) / kr) * x / (D * v) + (C0 - C0 / (x * (1 - exp (-v)) / (D * v) + exp (-v) / kr) * x / (D * v)) * exp (v * y / x)) y + D * v / x * Cp = J := by
  subst eCp eJ
  have hder : HasDerivAt (fun y ↦ C0 / (x * (1 - exp (-v)) / (D * v) + exp (-v) / kr) * x / (D * v) + (C0 - C0 / (x * (1 - exp (-v)) / (D * v) + exp (-v) / kr) * x / (D * v)) * exp (v * y / x)) _ y :=
    ((((hasDerivAt_id' _).const_mul v).div_const x).exp.const_mul (C0 - C0 / (x * (1 - exp (-v)) / (D * v) + exp (-v) / kr) * x / (D * v))).const_add (C0 / (x * (1 - exp (-v)) / (D * v) + exp (-v) / kr) * x / (D * v))
  rw [hder.deriv]
  field_simp
  ring

/-- When the thickness in the flux formula is set to zero, the reciprocal growth rate n1/J equals the reciprocal of the linear constant (kr·C0/n1)·exp(v). -/
theorem inverse_growth_rate_at_zero_thickness (v D kr C0 n1 : ℝ) (hv : 0 < v) (hD : 0 < D) (hkr : 0 < kr) (hC0 : 0 < C0) (hn1 : 0 < n1)
    (hne : C0 / (0 * (1 - exp (-v)) / (D * v) + exp (-v) / kr) ≠ 0)
    (hne1 : 0 * (1 - exp (-v)) / (D * v) + exp (-v) / kr ≠ 0) :
    n1 / (C0 / (0 * (1 - exp (-v)) / (D * v) + exp (-v) / kr)) = 1 / (kr * C0 / n1 * exp v) := by
  simp only [Real.exp_add, Real.exp_sub, Real.exp_neg]
  field_simp
  ring

/-- With the reduced voltage written as qx, the flux formula takes the form C0 / (1/(Dq) + (1/kr − 1/(Dq))·exp(−qx)). -/
theorem flux_in_terms_of_field (x D kr C0 q : ℝ) (hx : 0 < x) (hD : 0 < D) (hkr : 0 < kr) (hC0 : 0 < C0) (hq : 0 < q)
    (hne : x * (1 - exp (-(q * x))) / (D * (q * x)) + exp (-(q * x)) / kr ≠ 0)
    (hne1 : 1 / (D * q) + (1 / kr - 1 / (D * q)) * exp ((-q) * x) ≠ 0) :
    C0 / (x * (1 - exp (-(q * x))) / (D * (q * x)) + exp (-(q * x)) / kr) = C0 / (1 / (D * q) + (1 / kr - 1 / (D * q)) * exp ((-q) * x)) := by
  field_simp
  ring

end OxideGrowthOnGermaniumByA
